import Mathlib

/-!
# Yttrium-doped ZrO₂: composition response and reference energies

A ZrO₂ crystal contains yttrium on Zr sites (charge −1, density y) and oxygen vacancies (charge +2, density v), with electron density n and hole density p. Defects are dilute, carriers nondegenerate, and the crystal stays neutral and in equilibrium with its host lattice. Then y ∝ exp(−(e1 − μ_Y − 2μ_O − E_F)/kT) and v ∝ exp(−(e2 + μ_O + 2E_F)/kT), where μ_Y and μ_O are chemical potentials, E_F is the Fermi level, and e1 and e2 are the defects' energy parameters.

The composition variables are N_Y = y and N_O = 2y − v. The vector (w1, w2) is a direction in (μ_Y, μ_O), and ee is the derivative of E_F along it at neutrality. D is the sum of squared charge times density over defects and carriers. g1 is the free energy of Y₂O₃ per formula unit; dY and dO are the shifts of μ_Y and μ_O when the elemental energy zeros are moved.
-/

open Real

namespace YttriumDopedZroCompositionResponseAnd

/-- The quadratic form of the matrix of derivatives of (N_Y, N_O) with respect to (μ_Y, μ_O), multiplied by kT, equals a sum of three squares weighted by y, v and n + p. -/
theorem susceptibility_quadratic_form_eq_weighted_squares (y v n p w1 w2 D ee : ℝ) (hy : 0 < y) (hv : 0 < v) (hn : 0 < n) (hp : 0 < p)
    (eD : D = y + 4 * v + n + p) (eee : ee = ((-w1) * y - w2 * (2 * y + 2 * v)) / D) :
    w1 ^ 2 * (y - y ^ 2 / D) + 2 * w1 * w2 * (2 * y - y * (2 * y + 2 * v) / D) + w2 ^ 2 * (4 * y + v - (2 * y + 2 * v) ^ 2 / D) = y * (w1 + 2 * w2 + ee) ^ 2 + v * ((-w2) - 2 * ee) ^ 2 + (n + p) * ee ^ 2 := by
  subst eee eD
  field_simp
  ring

/-- The energy 2·e1 + e2 − g1, which enters the solubility of yttrium in equilibrium with Y₂O₃, keeps its value when e1 shifts by dY + 2·dO, e2 by −dO and g1 by 2·dY + 3·dO. -/
theorem solution_energy_invariant_under_reference_shift (dY dO e1 e2 g1 : ℝ) :
    2 * (e1 + dY + 2 * dO) + (e2 - dO) - (g1 + 2 * dY + 3 * dO) = 2 * e1 + e2 - g1 := by
  ring

end YttriumDopedZroCompositionResponseAnd
